import Mathlib

/-!
# Boundary conditions for a reactive intermediate between a wafer and a plate

Ozone and TEOS react in the gap between a wafer at x = 0 and a parallel, non-capturing plate at x = L, forming an intermediate uniformly at rate G per unit volume. The intermediate has diffusivity D and first-order gas loss rate kd, and the wafer captures it with capture velocity ks. All parameters are positive. The model assumes a steady state, uniform temperature and diffusion along x alone, so the concentration n obeys D n″ − kd n + G = 0, with D n′(0) = ks n(0) and n′(L) = 0; primes are derivatives in x.

With λ = √(D/kd), the profile with gas loss is
n(x) = (G/kd)[1 − cosh((L − x)/λ)/(cosh(L/λ) + (D/(λ ks)) sinh(L/λ))].
Without gas loss it is
n₀(x) = GL/ks + G(Lx − x²/2)/D.
The theorems check both boundary conditions for each profile.
-/

open Real

namespace BoundaryConditionsForAReactiveIntermediate

/-- For the profile with gas loss, the diffusive flux into the wafer equals the capture rate per unit area: D n′(0) = ks n(0). -/
theorem profile_with_loss_diffusive_flux_eq_capture_at_wafer (L D kd ks G : ℝ) (hL : 0 < L) (hD : 0 < D) (hkd : 0 < kd) (hks : 0 < ks) (hG : 0 < G) :
    D * deriv (fun x ↦ G / kd * (1 - cosh ((L - x) / √(D / kd)) / (cosh (L / √(D / kd)) + D / (√(D / kd) * ks) * sinh (L / √(D / kd))))) 0 = ks * (G / kd * (1 - cosh ((L - 0) / √(D / kd)) / (cosh (L / √(D / kd)) + D / (√(D / kd) * ks) * sinh (L / √(D / kd))))) := by
  have hder : HasDerivAt (fun x ↦ G / kd * (1 - cosh ((L - x) / √(D / kd)) / (cosh (L / √(D / kd)) + D / (√(D / kd) * ks) * sinh (L / √(D / kd))))) _ 0 :=
    (((((hasDerivAt_id' _).const_sub L).div_const (√(D / kd))).cosh.div_const (cosh (L / √(D / kd)) + D / (√(D / kd) * ks) * sinh (L / √(D / kd)))).const_sub 1).const_mul (G / kd)
  rw [hder.deriv]
  field_simp
  ring

/-- The profile with gas loss has zero concentration gradient at the plate: n′(L) = 0. -/
theorem profile_with_loss_zero_gradient_at_plate (L D kd ks G : ℝ) (hL : 0 < L) (hD : 0 < D) (hkd : 0 < kd) (hks : 0 < ks) (hG : 0 < G) :
    deriv (fun x ↦ G / kd * (1 - cosh ((L - x) / √(D / kd)) / (cosh (L / √(D / kd)) + D / (√(D / kd) * ks) * sinh (L / √(D / kd))))) L = 0 := by
  have hder : HasDerivAt (fun x ↦ G / kd * (1 - cosh ((L - x) / √(D / kd)) / (cosh (L / √(D / kd)) + D / (√(D / kd) * ks) * sinh (L / √(D / kd))))) _ L :=
    (((((hasDerivAt_id' _).const_sub L).div_const (√(D / kd))).cosh.div_const (cosh (L / √(D / kd)) + D / (√(D / kd) * ks) * sinh (L / √(D / kd)))).const_sub 1).const_mul (G / kd)
  rw [hder.deriv]
  norm_num

/-- For the profile without gas loss, the diffusive flux into the wafer equals the capture rate per unit area: D n₀′(0) = ks n₀(0). -/
theorem lossless_profile_diffusive_flux_eq_capture_at_wafer (L D ks G : ℝ) (hL : 0 < L) (hD : 0 < D) (hks : 0 < ks) (hG : 0 < G) :
    D * deriv (fun x ↦ G * L / ks + G * (L * x - x ^ 2 / 2) / D) 0 = ks * (G * L / ks + G * (L * 0 - 0 ^ 2 / 2) / D) := by
  have hder : HasDerivAt (fun x ↦ G * L / ks + G * (L * x - x ^ 2 / 2) / D) _ 0 :=
    (((((hasDerivAt_id' _).const_mul L).fun_sub (((hasDerivAt_id' _).fun_pow 2).div_const 2)).const_mul G).div_const D).const_add (G * L / ks)
  rw [hder.deriv]
  field_simp
  ring

/-- The profile without gas loss has zero concentration gradient at the plate: n₀′(L) = 0. -/
theorem lossless_profile_zero_gradient_at_plate (L D ks G : ℝ) (hL : 0 < L) (hD : 0 < D) (hks : 0 < ks) (hG : 0 < G) :
    deriv (fun x ↦ G * L / ks + G * (L * x - x ^ 2 / 2) / D) L = 0 := by
  have hder : HasDerivAt (fun x ↦ G * L / ks + G * (L * x - x ^ 2 / 2) / D) _ L :=
    (((((hasDerivAt_id' _).const_mul L).fun_sub (((hasDerivAt_id' _).fun_pow 2).div_const 2)).const_mul G).div_const D).const_add (G * L / ks)
  rw [hder.deriv]
  ring

end BoundaryConditionsForAReactiveIntermediate
